import Mathlib

/-!
# Growth per cycle in atomic layer deposition

A film grows steadily on a flat substrate by atomic layer deposition, with a uniform interior. Each cycle adds cs metal atoms per unit area. A formula unit has molar mass Ms, contains zs metal atoms and occupies volume vs in the solid. Voids take up a fraction fs of the film, and Ns is Avogadro's constant. The mass gain per area and cycle is cs·Ms/(zs·Ns); dividing by the density gives the growth per cycle.

For TiN, the TiCl₄ pulse fills sites irreversibly, at a rate proportional to pressure and to the number still empty. In the site-filling theorem alone, cs means the number of sites per area, and xs is the exposure in units of that leaving a fraction 1/e empty. Ma and Mb are the molar masses of Ti and N, and us is the fraction of vacant Ti sites in the solid.
-/

open Real

namespace GrowthPerCycleInAtomicLayer

/-- Inserting the density (1 − fs)·Ms/(Ns·vs) into the growth per cycle cs·Ms/(zs·density·Ns) gives cs·vs/(zs·(1 − fs)), in which the molar mass and Avogadro's constant have cancelled. -/
theorem growth_per_cycle_in_terms_of_formula_volume (Ms vs cs zs Ns fs : ℝ) (hMs : 0 < Ms) (hvs : 0 < vs) (hcs : 0 < cs) (hzs : 0 < zs)
    (hNs : 0 < Ns) (hfs : 0 < fs) (hne : zs * ((1 - fs) * Ms / (Ns * vs)) * Ns ≠ 0)
    (hne1 : zs * (1 - fs) ≠ 0) :
    cs * Ms / (zs * ((1 - fs) * Ms / (Ns * vs)) * Ns) = cs * vs / (zs * (1 - fs)) := by
  field_simp

/-- At fixed vs, zs and fs, the derivative of the logarithm of the growth per cycle with respect to the metal-atom gain cs is 1/cs. -/
theorem log_growth_derivative_wrt_metal_atom_gain (vs cs zs fs : ℝ) (hvs : 0 < vs) (hcs : 0 < cs) (hzs : 0 < zs) (hfs : 0 < fs)
    (hne : zs * (1 - fs) ≠ 0) :
    deriv (fun cs ↦ log (cs * vs / (zs * (1 - fs)))) cs = 1 / cs := by
  have hder : HasDerivAt (fun cs ↦ log (cs * vs / (zs * (1 - fs)))) _ cs :=
    (((hasDerivAt_id' _).mul_const vs).div_const (zs * (1 - fs))).log (by positivity)
  rw [hder.deriv]
  grind

/-- At fixed cs, zs and fs, the derivative of the logarithm of the growth per cycle with respect to the volume vs of a formula unit is 1/vs. -/
theorem log_growth_derivative_wrt_formula_volume (vs cs zs fs : ℝ) (hvs : 0 < vs) (hcs : 0 < cs) (hzs : 0 < zs) (hfs : 0 < fs)
    (hne : zs * (1 - fs) ≠ 0) :
    deriv (fun vs ↦ log (cs * vs / (zs * (1 - fs)))) vs = 1 / vs := by
  have hder : HasDerivAt (fun vs ↦ log (cs * vs / (zs * (1 - fs)))) _ vs :=
    (((hasDerivAt_id' _).const_mul cs).div_const (zs * (1 - fs))).log (by positivity)
  rw [hder.deriv]
  grind

/-- At fixed cs, vs and zs, the derivative of the logarithm of the growth per cycle with respect to the void fraction fs is 1/(1 − fs). -/
theorem log_growth_derivative_wrt_void_fraction (vs cs zs fs : ℝ) (hvs : 0 < vs) (hcs : 0 < cs) (hzs : 0 < zs) (hfs : 0 < fs)
    (hne : zs * (1 - fs) ≠ 0) (hne1 : 1 - fs ≠ 0) :
    deriv (fun fs ↦ log (cs * vs / (zs * (1 - fs)))) fs = 1 / (1 - fs) := by
  have hder : HasDerivAt (fun fs ↦ log (cs * vs / (zs * (1 - fs)))) _ fs :=
    ((hasDerivAt_const _ (cs * vs)).fun_div (((hasDerivAt_id' _).const_sub 1).const_mul zs) hne).log (by positivity)
  rw [hder.deriv]
  field_simp
  ring

/-- The derivative of the number of filled sites per area, cs·(1 − exp(−xs)), with respect to the exposure xs equals the number still empty: the total cs minus those filled. -/
theorem site_filling_satisfies_rate_equation (xs cs : ℝ) (hxs : 0 < xs) (hcs : 0 < cs) :
    deriv (fun xs ↦ cs * (1 - exp (-xs))) xs = cs - cs * (1 - exp (-xs)) := by
  have hder : HasDerivAt (fun xs ↦ cs * (1 - exp (-xs))) _ xs :=
    ((hasDerivAt_id' _).fun_neg.exp.const_sub 1).const_mul cs
  rw [hder.deriv]
  ring

/-- At equal Ti-atom gain, the ratio of the mass gain of TiN with Ti vacancies to that of stoichiometric TiN, ((1 − us)·Ma + Mb)/((1 − us)·(Ma + Mb)), equals 1 + us·Mb/((1 − us)·(Ma + Mb)). -/
theorem mass_gain_ratio_with_titanium_vacancies (Ma Mb us : ℝ) (hMa : 0 < Ma) (hMb : 0 < Mb) (hus : 0 < us)
    (hne : (1 - us) * (Ma + Mb) ≠ 0) :
    ((1 - us) * Ma + Mb) / ((1 - us) * (Ma + Mb)) = 1 + us * Mb / ((1 - us) * (Ma + Mb)) := by
  grind

end GrowthPerCycleInAtomicLayer
